import Mathlib

/-!
# First- and second-order recovery of implantation damage at constant temperature

A lightly implanted germanium layer is annealed at a constant absolute temperature T. Its defect density n, initially n₀, is assumed to obey dn/dt = −F(n)·exp(−E/(k_B·T)), with a single activation energy E and Boltzmann's constant k_B. Two models are considered: independent defects that each vanish in one thermally activated jump, F(n) = ν·n, and randomly mixed, equally abundant partners that annihilate in pairs, F(n) = ν·n²/n₀, where n counts pairs. Here ν is the frequency factor.

In the theorems, k1 is the rate constant ν·exp(−E/(k_B·T)) and s1 is the annealing time; both are positive. Derivatives are taken with respect to s1 at fixed k1. The remaining fraction of damage, x = n/n₀, is exp(−k1·s1) for independent defects and 1/(1 + k1·s1) for pairs.
-/

open Real

namespace FirstAndSecondOrderRecoveryOf

/-- The remaining fraction of independent defects, x = exp(−k1·s1), satisfies the first-order rate law dx/ds1 = −k1·x. -/
theorem exponential_decay_satisfies_first_order_rate_law (k1 s1 : ℝ) (hk1 : 0 < k1) (hs1 : 0 < s1) :
    deriv (fun s1 ↦ exp ((-k1) * s1)) s1 = (-k1) * exp ((-k1) * s1) := by
  have hder : HasDerivAt (fun s1 ↦ exp ((-k1) * s1)) _ s1 :=
    ((hasDerivAt_id' _).const_mul (-k1)).exp
  rw [hder.deriv]
  ring

/-- The remaining fraction of annihilating pairs, x = 1/(1 + k1·s1), satisfies the second-order rate law dx/ds1 = −k1·x². -/
theorem hyperbolic_decay_satisfies_second_order_rate_law (k1 s1 : ℝ) (hk1 : 0 < k1) (hs1 : 0 < s1) :
    deriv (fun s1 ↦ 1 / (1 + k1 * s1)) s1 = (-k1) * (1 / (1 + k1 * s1)) ^ 2 := by
  have hder : HasDerivAt (fun s1 ↦ 1 / (1 + k1 * s1)) _ s1 :=
    (hasDerivAt_const _ 1).fun_div (((hasDerivAt_id' _).const_mul k1).const_add 1) (by positivity)
  rw [hder.deriv]
  field_simp
  ring

end FirstAndSecondOrderRecoveryOf
